import Mathlib

/-!
# Reversible ligand exchange on surface hydroxyls: coverage during exposure and purge

Surface hydroxyls react with a gas MLₙ by OH + MLₙ ⇌ OMLₙ₋₁ + HL. The sites are independent, each either unreacted or converted, and the coverage is the converted fraction. An unreacted site converts at the rate kf · (pressure of MLₙ), and a converted one reverts at the rate kr · (pressure of HL).

During exposure, the pressures pM of MLₙ and pH of HL are constant, t is the time since the start on a fully hydroxylated surface, cov is the coverage at t, and q = (kf/kr)(pM/pH). At equilibrium, x is the equilibrium constant times the pressure ratio of MLₙ to HL, and the coverage is x/(1 + x).

During the purge, MLₙ is absent and the HL pressure is pH · exp(−t), with pH its initial value and t the time since the purge began, in units of the pressure's decay time. The coverage is th0 at first and left at t.
-/

open Real

namespace ReversibleLigandExchangeOnSurfaceHydroxyls

/-- At constant pressures, the coverage that rises from zero towards q/(1 + q) as a saturating exponential satisfies the rate equation. Its time derivative is the conversion rate of the remaining hydroxyls minus the reversion rate of the converted sites. -/
theorem exposure_coverage_satisfies_rate_equation (t pM pH kf kr q cov : ℝ) (ht : 0 < t) (hpM : 0 < pM) (hpH : 0 < pH) (hkf : 0 < kf)
    (hkr : 0 < kr) (eq : q = kf / kr * (pM / pH))
    (ecov : cov = q / (1 + q) * (1 - exp ((-(kf * pM + kr * pH)) * t))) :
    deriv (fun t ↦ kf / kr * (pM / pH) / (1 + kf / kr * (pM / pH)) * (1 - exp ((-(kf * pM + kr * pH)) * t))) t = kf * pM * (1 - cov) - kr * pH * cov := by
  subst ecov eq
  have hder : HasDerivAt (fun t ↦ kf / kr * (pM / pH) / (1 + kf / kr * (pM / pH)) * (1 - exp ((-(kf * pM + kr * pH)) * t))) _ t :=
    (((hasDerivAt_id' _).const_mul (-(kf * pM + kr * pH))).exp.const_sub 1).const_mul (kf / kr * (pM / pH) / (1 + kf / kr * (pM / pH)))
  rw [hder.deriv]
  field_simp
  ring

/-- The derivative of the equilibrium coverage with respect to x, multiplied by x, equals the converted fraction times the unreacted fraction. -/
theorem log_sensitivity_of_equilibrium_coverage (x : ℝ) (hx : 0 < x) :
    x * deriv (fun x ↦ x / (1 + x)) x = x / (1 + x) * (1 - x / (1 + x)) := by
  have hder : HasDerivAt (fun x ↦ x / (1 + x)) _ x :=
    (hasDerivAt_id' _).fun_div ((hasDerivAt_id' _).const_add 1) (by positivity)
  rw [hder.deriv]
  field_simp

/-- With an exponentially decaying HL pressure, the stated coverage left during the purge satisfies the first-order loss equation. Its time derivative is minus kr times the current HL pressure times the current coverage. -/
theorem purge_coverage_satisfies_loss_equation (t pH kr th0 left : ℝ) (ht : 0 < t) (hpH : 0 < pH) (hkr : 0 < kr) (hth0 : 0 < th0)
    (eleft : left = th0 * exp ((-kr) * pH * (1 - exp (-t)))) :
    deriv (fun t ↦ th0 * exp ((-kr) * pH * (1 - exp (-t)))) t = (-kr) * pH * exp (-t) * left := by
  subst eleft
  have hder : HasDerivAt (fun t ↦ th0 * exp ((-kr) * pH * (1 - exp (-t)))) _ t :=
    (((hasDerivAt_id' _).fun_neg.exp.const_sub 1).const_mul ((-kr) * pH)).exp.const_mul th0
  rw [hder.deriv]
  ring

end ReversibleLigandExchangeOnSurfaceHydroxyls
